import Mathlib

/-!
# Spoke and cage springs around a vacancy in a bcc spring model

In a harmonic bcc model of tungsten (lattice parameter a), first-neighbour springs have stiffness γ, second-neighbour springs 2γ/3. The 14 atoms around a vacancy, at corners aσ/2 (σx, σy, σz = ±1) and at ±a on the axes, form a cage of 36 springs. Fourteen springs, the spokes, join them to a fictitious atom at the vacancy. Q (cage) and T (spokes, minimised over that atom's displacement) are sums of stiffness × extension², in units of 8γ/3.

Displacements split into sectors by parity under the three coordinate reflections. In sector +++, corner atoms move by (U1σx, U2σy, U3σz), atoms on the x, y, z axes move outward by V1, V2, V3, and su = U1+U2+U3. In sector −++, corner atoms move by (U1, U2σxσy, U3σxσz), al is this sector's U1+U2+U3, and be is the x-displacement of both atoms on the x axis.
-/

open Real

namespace SpokeAndCageSpringsAroundA

/-- In sector +++, the cage sum Q = Σ(Vi + su − 2Ui)² + 4ΣUi² minus the spoke sum T = su² + ½ΣVi² equals the sum of squares ½Σ(Vi + 2su − 4Ui)². -/
theorem symmetric_sector_cage_minus_spokes_is_sum_of_squares (U1 U2 U3 V1 V2 V3 su : ℝ) (esu : su = U1 + U2 + U3) :
    (V1 + su - 2 * U1) ^ 2 + (V2 + su - 2 * U2) ^ 2 + (V3 + su - 2 * U3) ^ 2 + 4 * (U1 ^ 2 + U2 ^ 2 + U3 ^ 2) - su ^ 2 - (V1 ^ 2 + V2 ^ 2 + V3 ^ 2) / 2 = ((V1 + 2 * su - 4 * U1) ^ 2 + (V2 + 2 * su - 4 * U2) ^ 2 + (V3 + 2 * su - 4 * U3) ^ 2) / 2 := by
  subst esu
  ring

/-- In sector −++, with the fictitious atom displaced by u₀ along x, the spoke sum (al − u₀)² + ½(be − u₀)² takes the value (al − be)²/3 at the weighted mean u₀ = (2al + be)/3. -/
theorem x_odd_sector_spoke_sum_at_weighted_mean (al be : ℝ) :
    (al - (2 * al + be) / 3) ^ 2 + (be - (2 * al + be) / 3) ^ 2 / 2 = (al - be) ^ 2 / 3 := by
  ring

end SpokeAndCageSpringsAroundA
